import Mathlib

/-!
# Local mode at a mass defect and phonon decay from mass disorder

The atoms of a harmonic crystal differ in mass alone; the force constants are fixed.

The first part concerns a linear chain with nearest-neighbour springs κ and host mass M. One atom has the mass M′, and ep = 1 − M′/M. The local mode of angular frequency ω is taken as uₙ = u₀(−r)^|n|, with the defect at n = 0 and r = (1 − ep)/(1 + ep).

The second part concerns a three-dimensional crystal with weak, random mass disorder. Its three acoustic branches have the same speed vs, and ws is the angular frequency, Om the volume per atom. The disorder parameter is gs = Σ cᵢ(1 − Mᵢ/m)², with atomic fractions cᵢ, masses Mᵢ and mean mass m. The energy decay rate of a phonon is taken as (π/2)·gs·ws²·ρ, where ρ is the density of modes in ws, normalised to one.
-/

open Real

namespace LocalModeAtAMassDefect

/-- The value of Mω²/κ that the host atoms require for the local mode, 2 + r + 1/r, equals 4/(1 − ep²). -/
theorem host_site_local_mode_condition (ep : ℝ) (hep : 0 < ep) (hne : 1 - ep ≠ 0) (hne1 : 1 - ep ^ 2 ≠ 0) :
    2 + (1 - ep) / (1 + ep) + (1 + ep) / (1 - ep) = 4 / (1 - ep ^ 2) := by
  field_simp
  ring

/-- The value of Mω²/κ that the defect atom requires for the local mode, 2(1 + r)/(1 − ep), equals 4/(1 − ep²) as well. -/
theorem defect_site_local_mode_condition (ep : ℝ) (hep : 0 < ep) (hne : 1 - ep ≠ 0) (hne1 : 1 - ep ^ 2 ≠ 0) :
    2 * (1 + (1 - ep) / (1 + ep)) / (1 - ep) = 4 / (1 - ep ^ 2) := by
  field_simp
  ring

/-- The number of modes per atom below ws in one acoustic branch, differentiated with respect to ws, gives the Debye density of modes Om·ws²/(2π²·vs³). -/
theorem debye_density_of_modes (Om vs ws : ℝ) (hOm : 0 < Om) (hvs : 0 < vs) (hws : 0 < ws) :
    deriv (fun ws ↦ Om / (2 * π) ^ 3 * 4 * π / 3 * (ws / vs) ^ 3) ws = Om * ws ^ 2 / (2 * π ^ 2 * vs ^ 3) := by
  have hder : HasDerivAt (fun ws ↦ Om / (2 * π) ^ 3 * 4 * π / 3 * (ws / vs) ^ 3) _ ws :=
    (((hasDerivAt_id' _).div_const vs).fun_pow 3).const_mul (Om / (2 * π) ^ 3 * 4 * π / 3)
  rw [hder.deriv]
  grind

/-- With the Debye density of modes, the energy decay rate due to mass disorder is Om·gs·ws⁴/(4π·vs³). -/
theorem debye_mass_disorder_decay_rate (Om vs gs ws : ℝ) (hOm : 0 < Om) (hvs : 0 < vs) (hgs : 0 < gs) (hws : 0 < ws) :
    π / 2 * gs * ws ^ 2 * deriv (fun ws ↦ Om / (2 * π) ^ 3 * 4 * π / 3 * (ws / vs) ^ 3) ws = Om * gs * ws ^ 4 / (4 * π * vs ^ 3) := by
  have hder : HasDerivAt (fun ws ↦ Om / (2 * π) ^ 3 * 4 * π / 3 * (ws / vs) ^ 3) _ ws :=
    (((hasDerivAt_id' _).div_const vs).fun_pow 3).const_mul (Om / (2 * π) ^ 3 * 4 * π / 3)
  rw [hder.deriv]
  grind

end LocalModeAtAMassDefect
